import Mathlib

/-!
# Stress in the beveled rim of a silicon wafer during grinding

A silicon wafer is ground from its back under a uniform pressure. Near the rim, its bonded face turns into a straight bevel, and the silicon above the bevel is an unsupported overhang.

While the wafer is thicker than the bevel is high, the overhang ends in a vertical wall of height g. Here x is the distance inwards from this wall, tb is the tangent of the bevel angle, and g + x·tb is the local thickness.

Once the overhang is a sharp wedge, it is treated as isotropic and linearly elastic, with the Airy function r²·f(th). Here r is the distance from the tip, th the angle from the ground face into the silicon, pp the grinding pressure and bb the bevel angle in radians. The function is f = A + B·th + C·cos(2·th) + D·sin(2·th), with C = −pp·tan bb / (4(tan bb − bb)), D = −C/tan bb, B = −2D and A = −pp/2 − C. The normal stress across a radial line is 2f.
-/

open Real

namespace StressInTheBeveledRimOf

/-- The ratio of the distance from the outer wall to the local thickness has a derivative with respect to that distance equal to the wall height divided by the square of the local thickness. -/
theorem deriv_distance_div_thickness (x tb g : ℝ) (hx : 0 < x) (htb : 0 < tb) (hg : 0 < g) :
    deriv (fun x ↦ x / (g + x * tb)) x = g / (g + x * tb) ^ 2 := by
  have hder : HasDerivAt (fun x ↦ x / (g + x * tb)) _ x :=
    (hasDerivAt_id' _).fun_div (((hasDerivAt_id' _).mul_const tb).const_add g) (by positivity)
  rw [hder.deriv]
  ring

/-- At the ground face, the normal stress 2f equals minus the grinding pressure. -/
theorem normal_stress_at_ground_face (pp bb : ℝ) (hpp : 0 < pp) (hbb : 0 < bb) (hne : 4 * (tan bb - bb) ≠ 0)
    (hne1 : tan bb ≠ 0) :
    2 * ((-pp) / 2 - (-pp) * tan bb / (4 * (tan bb - bb)) + (-2) * ((-((-pp) * tan bb / (4 * (tan bb - bb)))) / tan bb) * 0 + (-pp) * tan bb / (4 * (tan bb - bb)) * cos (2 * 0) + (-((-pp) * tan bb / (4 * (tan bb - bb)))) / tan bb * sin (2 * 0)) = -pp := by
  simp
  ring

/-- The derivative of f with respect to the angle th is zero at the ground face. The equation is written with the pressure added to both sides. -/
theorem deriv_airy_factor_zero_at_ground_face (pp bb : ℝ) (hpp : 0 < pp) (hbb : 0 < bb) (hne : 4 * (tan bb - bb) ≠ 0)
    (hne1 : tan bb ≠ 0) :
    deriv (fun th ↦ (-pp) / 2 - (-pp) * tan bb / (4 * (tan bb - bb)) + (-2) * ((-((-pp) * tan bb / (4 * (tan bb - bb)))) / tan bb) * th + (-pp) * tan bb / (4 * (tan bb - bb)) * cos (2 * th) + (-((-pp) * tan bb / (4 * (tan bb - bb)))) / tan bb * sin (2 * th)) 0 + pp = pp := by
  have hder : HasDerivAt (fun th ↦ (-pp) / 2 - (-pp) * tan bb / (4 * (tan bb - bb)) + (-2) * ((-((-pp) * tan bb / (4 * (tan bb - bb)))) / tan bb) * th + (-pp) * tan bb / (4 * (tan bb - bb)) * cos (2 * th) + (-((-pp) * tan bb / (4 * (tan bb - bb)))) / tan bb * sin (2 * th)) _ 0 :=
    ((((hasDerivAt_id' _).const_mul ((-2) * ((-((-pp) * tan bb / (4 * (tan bb - bb)))) / tan bb))).const_add ((-pp) / 2 - (-pp) * tan bb / (4 * (tan bb - bb)))).fun_add (((hasDerivAt_id' _).const_mul 2).cos.const_mul ((-pp) * tan bb / (4 * (tan bb - bb))))).fun_add (((hasDerivAt_id' _).const_mul 2).sin.const_mul ((-((-pp) * tan bb / (4 * (tan bb - bb)))) / tan bb))
  rw [hder.deriv]
  simp
  ring

end StressInTheBeveledRimOf
